import Mathlib

/-!
# Spreading resistance of a layer on an electrode with interface resistance

A small disc contact drives current through a laterally unbounded layer of uniform resistivity ρ and thickness ts into a metal electrode at zero potential. The depth z runs from 0 at the top face to ts at the bottom, where the interface has specific resistance ρᵢ. The length ls = ρᵢ/ρ is the thickness of layer material with the same resistance per unit area as the interface, and b = ls/ts.

The potential V obeys Laplace's equation, and current continuity at the interface requires V = −ls ∂V/∂z at z = ts. V is decomposed into radial Bessel modes of wavenumber k.

For a contact radius much smaller than ts, an ideal electrode adds the substrate term −ρ ln 2/(2π ts) to the half-space resistance. Placing that electrode deeper by ls changes this term to −1/(1 + b) in units of ρ ln 2/(2π ts).
-/

open Real

namespace SpreadingResistanceOfALayerOn

/-- For positive k, ts and ls, the depth profile sinh(k(ts − z)) + k·ls·cosh(k(ts − z)) satisfies the interface boundary condition: at z = ts its value equals −ls times its derivative with respect to z. -/
theorem mode_satisfies_interface_boundary_condition (k ts ls : ℝ) (hk : 0 < k) (hts : 0 < ts) (hls : 0 < ls) :
    sinh (k * (ts - ts)) + k * ls * cosh (k * (ts - ts)) = (-ls) * deriv (fun z ↦ sinh (k * (ts - z)) + k * ls * cosh (k * (ts - z))) ts := by
  have hder : HasDerivAt (fun z ↦ sinh (k * (ts - z)) + k * ls * cosh (k * (ts - z))) _ ts :=
    (((hasDerivAt_id' _).const_sub ts).const_mul k).sinh.fun_add ((((hasDerivAt_id' _).const_sub ts).const_mul k).cosh.const_mul (k * ls))
  rw [hder.deriv]
  simp
  ring

/-- For b > 0, the factor −1/(1 + b) in the substrate term of an ideal electrode placed deeper by ls equals the second-order expansion −1 + b − b² plus the exact remainder b³/(1 + b). -/
theorem deeper_electrode_factor_second_order_expansion (b : ℝ) (hb : 0 < b) :
    (-1) / (1 + b) = (-1) + b - b ^ 2 + b ^ 3 / (1 + b) := by
  field_simp
  ring

end SpreadingResistanceOfALayerOn
